import Mathlib

/-!
# Absorption coefficient from a two-junction colour detector: attenuation and sensitivity

Steady monochromatic light enters a homogeneous, non-scattering, semi-infinite absorber at normal incidence. Here z is the depth below the surface, a is the constant intensity absorption coefficient, and N is the number of photons entering per unit time at z = 0. The photon rate at depth z is N·exp(−a·z). The number of electron–hole pairs created per absorbed photon is independent of depth. An upper junction collects, without loss, all pairs generated above the dividing depth x, and a lower junction all deeper pairs. The ratio of upper to lower photocurrent, with dark currents subtracted, is r. Under these premises r = exp(a·x) − 1, so the coefficient inferred from r and x is log(1 + r)/x, where log is the natural logarithm. The theorems take the photon profile and this formula as given and compute their derivatives. All variables are positive.
-/

open Real

namespace AbsorptionCoefficientFromATwoJunction

/-- The derivative of the Beer–Lambert photon rate N·exp(−a·z) with respect to the depth z equals −a times the photon rate at that depth. -/
theorem beer_lambert_profile_satisfies_attenuation_equation (a z N : ℝ) (ha : 0 < a) (hz : 0 < z) (hN : 0 < N) :
    deriv (fun z ↦ N * exp ((-a) * z)) z = (-a) * N * exp ((-a) * z) := by
  have hder : HasDerivAt (fun z ↦ N * exp ((-a) * z)) _ z :=
    ((hasDerivAt_id' _).const_mul (-a)).exp.const_mul N
  rw [hder.deriv]
  ring

/-- At fixed dividing depth x, the relative sensitivity of the inferred coefficient log(1 + r)/x to the current ratio r (r times its derivative with respect to r, divided by the coefficient) equals r/((1 + r)·log(1 + r)). -/
theorem relative_sensitivity_to_current_ratio (x r : ℝ) (hx : 0 < x) (hr : 0 < r) (hne : log (1 + r) / x ≠ 0)
    (hne1 : (1 + r) * log (1 + r) ≠ 0) :
    r * deriv (fun r ↦ log (1 + r) / x) r / (log (1 + r) / x) = r / ((1 + r) * log (1 + r)) := by
  have hder : HasDerivAt (fun r ↦ log (1 + r) / x) _ r :=
    (((hasDerivAt_id' _).const_add 1).log (by positivity)).div_const x
  rw [hder.deriv]
  field_simp

/-- At fixed current ratio r, the relative sensitivity of the inferred coefficient log(1 + r)/x to the dividing depth x (x times its derivative with respect to x, divided by the coefficient) equals −1. -/
theorem relative_sensitivity_to_dividing_depth_eq_neg_one (x r : ℝ) (hx : 0 < x) (hr : 0 < r) (hne : log (1 + r) / x ≠ 0) :
    x * deriv (fun x ↦ log (1 + r) / x) x / (log (1 + r) / x) = -1 := by
  have hder : HasDerivAt (fun x ↦ log (1 + r) / x) _ x :=
    (hasDerivAt_const _ (log (1 + r))).fun_div (hasDerivAt_id' _) (by positivity)
  rw [hder.deriv]
  grind

end AbsorptionCoefficientFromATwoJunction
